import Mathlib

/-!
# Kirkendall void yield and growth of a Cu–Sn compound layer

A compound layer with p Cu atoms per Sn atom (p = 3 for Cu₃Sn) grows alone between Cu and Sn. Atomic volumes are equal, the composition is fixed, vacancies are in local equilibrium inside the layer, and flux cross terms vanish. XC and XS are the atom fractions of Cu and Sn, DC and DS their tracer diffusivities in the layer, and q = DC/DS.

For q ≥ 1, a fraction f of the excess vacancies reaching the Cu side condenses into voids. The yield Yq is the void volume per area divided by the void-free layer thickness. Inert markers start at the original contact; mq is the fraction of the layer thickness on their Sn side.

For growth in time t, DC, DS and g are constant, where g is the drop in Cu chemical potential across the layer divided by k_BT. hh is the void-free thickness, kp the growth constant.
-/

open Real

namespace KirkendallVoidYieldAndGrowthOf

/-- The void yield written with the diffusivity ratio DC/DS equals f (DC − DS) / (DC/XC + DS/XS). -/
theorem void_yield_from_diffusivity_ratio_eq_from_diffusivities (p DC DS f XC XS : ℝ) (hp : 0 < p) (hDC : 0 < DC) (hDS : 0 < DS) (hf : 0 < f)
    (eXC : XC = p / (1 + p)) (eXS : XS = 1 / (1 + p)) :
    f * (p / (1 + p)) * (1 / (1 + p)) * (DC / DS - 1) / (1 / (1 + p) * (DC / DS) + p / (1 + p)) = f * (DC - DS) / (DC / XC + DS / XS) := by
  subst eXS eXC
  field_simp

/-- The derivative of the void yield with respect to the diffusivity ratio q is f XC XS / (XS q + XC)². -/
theorem deriv_void_yield_wrt_diffusivity_ratio (p f q XC XS : ℝ) (hp : 0 < p) (hf : 0 < f) (hq : 0 < q) (eXC : XC = p / (1 + p))
    (eXS : XS = 1 / (1 + p)) :
    deriv (fun q ↦ f * (p / (1 + p)) * (1 / (1 + p)) * (q - 1) / (1 / (1 + p) * q + p / (1 + p))) q = f * XC * XS / (XS * q + XC) ^ 2 := by
  subst eXS eXC
  have hder : HasDerivAt (fun q ↦ f * (p / (1 + p)) * (1 / (1 + p)) * (q - 1) / (1 / (1 + p) * q + p / (1 + p))) _ q :=
    (((hasDerivAt_id' _).sub_const 1).const_mul (f * (p / (1 + p)) * (1 / (1 + p)))).fun_div (((hasDerivAt_id' _).const_mul (1 / (1 + p))).add_const (p / (1 + p))) (by positivity)
  rw [hder.deriv]
  field_simp
  ring

/-- The void yield equals f times the difference between the marker fraction mq and the Sn atom fraction XS. -/
theorem void_yield_from_marker_position (p f q XS XC Yq mq : ℝ) (hp : 0 < p) (hf : 0 < f) (hq : 0 < q) (eXS : XS = 1 / (1 + p))
    (eXC : XC = p / (1 + p)) (eYq : Yq = f * XC * XS * (q - 1) / (XS * q + XC))
    (emq : mq = q / XC / (q / XC + 1 / XS)) :
    f * (mq - XS) = Yq := by
  subst emq eYq eXC eXS
  field_simp
  ring

/-- For a layer whose thickness follows √(2 kp t), the thickness times its growth rate equals the growth constant kp. -/
theorem thickness_mul_growth_rate_eq_growth_constant (p DC DS g t XC XS kp hh : ℝ) (hp : 0 < p) (hDC : 0 < DC) (hDS : 0 < DS) (hg : 0 < g)
    (ht : 0 < t) (eXC : XC = p / (1 + p)) (eXS : XS = 1 / (1 + p))
    (ekp : kp = XC * g * (DC / XC + DS / XS)) (ehh : hh = √(2 * kp * t)) :
    hh * deriv (fun t ↦ √(2 * (p / (1 + p) * g * (DC / (p / (1 + p)) + DS / (1 / (1 + p)))) * t)) t = kp := by
  subst ehh ekp eXS eXC
  have hder : HasDerivAt (fun t ↦ √(2 * (p / (1 + p) * g * (DC / (p / (1 + p)) + DS / (1 / (1 + p)))) * t)) _ t :=
    ((hasDerivAt_id' _).const_mul (2 * (p / (1 + p) * g * (DC / (p / (1 + p)) + DS / (1 / (1 + p)))))).sqrt (by positivity)
  rw [hder.deriv]
  field_simp

end KirkendallVoidYieldAndGrowthOf
